import Mathlib

/-!
# Heat loss of a molten solder drop in flight

A molten solder drop flies through cooler gas. It is a sphere of radius a, or diameter dd, with constant material properties. Its motion relative to the gas is slow, so heat leaves by steady conduction alone, and the gas temperature exceeds its far value by th·a/r at distance r from the drop's centre. Here th is the excess of the drop's surface temperature over the far gas temperature; in the cooling law it is the initial excess, at time zero. The thermal conductivity is kk for the gas and kl for the liquid metal, and rc is the density of the liquid times its specific heat. The far gas temperature is tg0, and temp is the drop temperature at time tt, before freezing begins. The cooling law takes the drop's temperature as uniform; the small difference inside is estimated from a uniform cooling rate.
-/

open Real

namespace HeatLossOfAMoltenSolder

/-- For the conduction profile th·a/r in the gas, the Nusselt number based on the drop's diameter is 2. -/
theorem nusselt_number_eq_two (a th : ℝ) (ha : 0 < a) (hth : 0 < th) :
    (-2) * a * deriv (fun r ↦ th * a / r) a / th = 2 := by
  have hder : HasDerivAt (fun r ↦ th * a / r) _ a :=
    (hasDerivAt_const _ (th * a)).fun_div (hasDerivAt_id' _) (by positivity)
  rw [hder.deriv]
  field_simp
  ring

/-- The heat conducted into the gas per unit time through the whole surface of the drop is 2π times the gas conductivity, the diameter 2·a and the temperature excess th. -/
theorem conductive_heat_loss_of_drop (a th kk : ℝ) (ha : 0 < a) (hth : 0 < th) (hkk : 0 < kk) :
    (-kk) * 4 * π * a ^ 2 * deriv (fun r ↦ th * a / r) a = 2 * π * kk * (2 * a) * th := by
  have hder : HasDerivAt (fun r ↦ th * a / r) _ a :=
    (hasDerivAt_const _ (th * a)).fun_div (hasDerivAt_id' _) (by positivity)
  rw [hder.deriv]
  field_simp
  ring

/-- If the drop's excess over the gas temperature decays exponentially with time constant rc·dd²/(12·kk), the rate of change of its heat content equals minus the conductive heat loss. -/
theorem exponential_cooling_satisfies_heat_balance (th kk rc dd tt tg0 temp : ℝ) (hth : 0 < th) (hkk : 0 < kk) (hrc : 0 < rc) (hdd : 0 < dd)
    (htt : 0 < tt) (htg0 : 0 < tg0)
    (etemp : temp = tg0 + th * exp ((-12) * kk * tt / (rc * dd ^ 2))) :
    rc * π * dd ^ 3 / 6 * deriv (fun tt ↦ tg0 + th * exp ((-12) * kk * tt / (rc * dd ^ 2))) tt = (-2) * π * kk * dd * (temp - tg0) := by
  subst etemp
  have hder : HasDerivAt (fun tt ↦ tg0 + th * exp ((-12) * kk * tt / (rc * dd ^ 2))) _ tt :=
    ((((hasDerivAt_id' _).const_mul ((-12) * kk)).div_const (rc * dd ^ 2)).exp.const_mul th).const_add tg0
  rw [hder.deriv]
  field_simp
  ring

/-- For the quadratic temperature profile inside the drop, the centre is hotter than the surface by kk·th/(2·kl). -/
theorem center_surface_temperature_difference (th kk kl dd : ℝ) (hth : 0 < th) (hkk : 0 < kk) (hkl : 0 < kl) (hdd : 0 < dd) :
    (-2) * kk * th * 0 ^ 2 / (kl * dd ^ 2) - (-2) * kk * th * (dd / 2) ^ 2 / (kl * dd ^ 2) = kk * th / (2 * kl) := by
  field_simp
  ring

end HeatLossOfAMoltenSolder
